import Mathlib

/-!
# Cobalt silicide growth under a dielectric spacer

A cobalt silicide grows from a cobalt source along a silicon body under a spacer. Cobalt moves through the silicide volume and along a fast surface path. The chemical potential is constant at the source and at the front, diffusivities and mobile cobalt density are uniform and constant, and the body keeps its shape. Cobalt filling the surface path is left out of the front balance.

A is the cross-section, P the perimeter length acting as fast path, dd the effective thickness of this path, Dvs and Dss the volume and surface diffusivities, cc the density of mobile cobalt in both paths, nn the number of cobalt atoms per silicide volume, dm the drop in chemical potential from source to front, th the thermal energy k_B·T, ts the time since growth began, and Lt the silicide length at ts. For a film with one fast face, qq is the ratio of surface to volume current.
-/

open Real

namespace CobaltSilicideGrowthUnderADielectric

/-- For the silicide length Lt given by the square-root growth law, the rate at which the advancing front takes up cobalt atoms equals the total cobalt current through the volume and the surface path. -/
theorem sqrt_growth_law_satisfies_front_balance (A P dd Dvs Dss cc nn dm th ts Lt : ℝ) (hA : 0 < A) (hP : 0 < P) (hdd : 0 < dd)
    (hDvs : 0 < Dvs) (hDss : 0 < Dss) (hcc : 0 < cc) (hnn : 0 < nn) (hdm : 0 < dm)
    (hth : 0 < th) (hts : 0 < ts)
    (eLt : Lt = √(2 * Dvs * cc * dm / (nn * th) * (1 + P * dd * Dss / (A * Dvs)) * ts)) :
    nn * A * deriv (fun ts ↦ √(2 * Dvs * cc * dm / (nn * th) * (1 + P * dd * Dss / (A * Dvs)) * ts)) ts = (A * Dvs + P * dd * Dss) * cc * dm / (th * Lt) := by
  subst eLt
  have hder : HasDerivAt (fun ts ↦ √(2 * Dvs * cc * dm / (nn * th) * (1 + P * dd * Dss / (A * Dvs)) * ts)) _ ts :=
    ((hasDerivAt_id' _).const_mul (2 * Dvs * cc * dm / (nn * th) * (1 + P * dd * Dss / (A * Dvs)))).sqrt (by positivity)
  rw [hder.deriv]
  field_simp

/-- For a wire whose diameter equals the film thickness and whose whole lateral surface is a fast path, the squared ratio of wire to film silicide length at equal times, (1 + 4·qq)/(1 + qq), equals 4 − 3/(1 + qq). -/
theorem wire_film_squared_length_ratio_eq (qq : ℝ) (hqq : 0 < qq) :
    (1 + 4 * qq) / (1 + qq) = 4 - 3 / (1 + qq) := by
  field_simp
  ring

end CobaltSilicideGrowthUnderADielectric
